import Mathlib

/-!
# Frozen-orbital binding and relaxation in a 1s² shell

Two nonrelativistic electrons in a spin singlet share one 1s orbital around a fixed point nucleus of charge Z. Energies are in hartree, lengths in bohr. The orbital is taken as a single exponential, proportional to e^(−(Z − 5/16)r), where r is the distance from the nucleus and Z > 5/16.

Three energies are premises. An electron in this orbital has the one-electron energy (kinetic plus nuclear attraction) (Z − 5/16)²/2 − Z(Z − 5/16). The Coulomb repulsion between the two electrons is 5(Z − 5/16)/8. The one-electron ion has the ground-state energy −Z²/2. The orbital energy is the one-electron energy plus the repulsion, and its negative is the binding energy with the remaining orbital frozen. The relaxation energy is the one-electron energy minus the ion's ground-state energy.
-/

open Real

namespace FrozenOrbitalBindingAndRelaxationIn

/-- For the single-exponential orbital, the relaxation energy of the remaining electron is 25/512 hartree, whatever the nuclear charge. -/
theorem relaxation_energy_of_single_exponential (Z : ℝ) (hZ : 0 < Z) :
    (Z - 5 / 16) ^ 2 / 2 - Z * (Z - 5 / 16) + Z ^ 2 / 2 = 25 / 512 := by
  ring

/-- For the single-exponential orbital, the frozen-orbital binding energy equals Z²/2 − 5Z/8 plus three halves of 25/256 hartree. -/
theorem frozen_orbital_binding_energy_of_single_exponential (Z : ℝ) (hZ : 0 < Z) :
    -((Z - 5 / 16) ^ 2 / 2 - Z * (Z - 5 / 16) + 5 * (Z - 5 / 16) / 8) = Z ^ 2 / 2 - 5 * Z / 8 + 3 / 2 * (25 / 256) := by
  ring

end FrozenOrbitalBindingAndRelaxationIn
